import Mathlib

/-!
# Steady fluorine density in a CF₄ discharge with recombination and oxygen scavenging

In a well-mixed CF₄ discharge, dissociation yields F and CF₃ at the rate gs per volume. With F density n and CF₃ density m, they recombine at the rate ks·n·m. F is lost at frequency ws. Oxygen scavenges CF₃ at frequency ss, each event releasing qs F atoms. These parameters are constant and positive. fF and fC are the time derivatives of n and m.

pp is the probability that a radical ends by scavenging; gam = ks·gs/(ss·ws), and x or xs is (1+qs)·gam. nS is the closed-form steady F density, and pS or px the closed-form steady scavenging probability. That probability is bounded by the ratios D(j)/D(j+1), where D(0)=D(1)=1 and D(j+2)=D(j+1)+x·D(j); lp and lm are this recurrence's characteristic roots. rr is an unspecified recombination rate per volume that replaces ks·n·m.
-/

open Real

namespace SteadyFluorineDensityInACf

/-- Dissociation and recombination cancel from the difference of the F and CF₃ rate equations, leaving fF − fC = (1+qs)·ss·m − ws·n. -/
theorem recombination_cancels_from_rate_difference (gs ks ws ss qs n m fC fF : ℝ) (hgs : 0 < gs) (hks : 0 < ks) (hws : 0 < ws)
    (hss : 0 < ss) (hqs : 0 < qs) (hn : 0 < n) (hm : 0 < m)
    (efC : fC = gs - ks * n * m - ss * m) (efF : fF = gs + qs * ss * m - ks * n * m - ws * n) :
    fF - fC = (1 + qs) * ss * m - ws * n := by
  subst efF efC
  ring

/-- When the denominators are cleared in the consistency condition (1−pp)/pp = gam·(1+qs·pp)/(1+gam·pp) for the scavenging probability, the difference of the two sides equals 1 − pp − (1+qs)·gam·pp². -/
theorem cleared_consistency_condition_is_quadratic (qs pp gam : ℝ) (hqs : 0 < qs) (hpp : 0 < pp) (hgam : 0 < gam) :
    (1 - pp) * (1 + gam * pp) - gam * pp * (1 + qs * pp) = 1 - pp - (1 + qs) * gam * pp ^ 2 := by
  ring

/-- For x > 0, lp = (1+√(1+4x))/2 satisfies the characteristic equation lp² = lp + x of the recurrence. -/
theorem plus_root_solves_characteristic_equation (x lp : ℝ) (hx : 0 < x) (elp : lp = (1 + √(1 + 4 * x)) / 2) :
    lp ^ 2 = lp + x := by
  subst elp
  grind

/-- For x > 0, lm = (1−√(1+4x))/2 satisfies the characteristic equation lm² = lm + x of the recurrence. -/
theorem minus_root_solves_characteristic_equation (x lm : ℝ) (hx : 0 < x) (elm : lm = (1 - √(1 + 4 * x)) / 2) :
    lm ^ 2 = lm + x := by
  subst elm
  grind

/-- For x > 0, the scavenging probability px = 2/(1+√(1+4x)) satisfies the consistency equation 1 − px = x·px². -/
theorem scavenging_probability_solves_quadratic (x px : ℝ) (hx : 0 < x) (epx : px = 2 / (1 + √(1 + 4 * x))) :
    1 - px = x * px ^ 2 := by
  subst epx
  grind

/-- At the fluorine density nS = ss/(2·ks)·(−1+√(1+4·xs)), the fraction ss/(ss+ks·nS) of radicals removed by scavenging equals pS = 2/(1+√(1+4·xs)). -/
theorem scavenged_fraction_at_steady_fluorine_density (gs ks ws ss qs xs nS pS : ℝ) (hgs : 0 < gs) (hks : 0 < ks) (hws : 0 < ws) (hss : 0 < ss)
    (hqs : 0 < qs) (hne : ss + ks * nS ≠ 0) (exs : xs = ks * (1 + qs) * gs / (ss * ws))
    (enS : nS = ss / (2 * ks) * ((-1) + √(1 + 4 * xs))) (epS : pS = 2 / (1 + √(1 + 4 * xs))) :
    ss / (ss + ks * nS) = pS := by
  subst epS enS exs
  grind

/-- For x > 0, the derivative of the scavenging probability px = 2/(1+√(1+4x)) with respect to x is −px²/(1+2·x·px). -/
theorem derivative_of_scavenging_probability (x px : ℝ) (hx : 0 < x) (epx : px = 2 / (1 + √(1 + 4 * x))) :
    deriv (fun x ↦ 2 / (1 + √(1 + 4 * x))) x = (-px ^ 2) / (1 + 2 * x * px) := by
  subst epx
  have hder : HasDerivAt (fun x ↦ 2 / (1 + √(1 + 4 * x))) _ x :=
    (hasDerivAt_const _ 2).fun_div (((((hasDerivAt_id' _).const_mul 4).const_add 1).sqrt (by positivity)).const_add 1) (by positivity)
  rw [hder.deriv]
  grind

/-- For any positive recombination rate rr, inserting the steady CF₃ density m = (gs−rr)/ss into the steady F density (gs+qs·ss·m−rr)/ws gives (1+qs)·(gs−rr)/ws. -/
theorem fluorine_density_for_any_recombination_rate (gs ws ss qs rr : ℝ) (hgs : 0 < gs) (hws : 0 < ws) (hss : 0 < ss) (hqs : 0 < qs)
    (hrr : 0 < rr) :
    (gs + qs * ss * ((gs - rr) / ss) - rr) / ws = (1 + qs) * (gs - rr) / ws := by
  field_simp
  ring

end SteadyFluorineDensityInACf
